import Mathlib

/-!
# Slurry film under a diamond wire: thickness profile and the effect of viscosity

A wire with a flat underside of width ds runs at speed Vs over a kerf floor, on a thin coolant film carrying a uniform load qs per length. The coolant, loaded with swarf, is taken as Newtonian with viscosity ms, which is rr times that of its base liquid. The flow is steady, isothermal, incompressible, inertia-free and without slip; the grits neither disturb it nor carry load. In the short-bearing approximation, with zero gauge pressure at both edges, a film of thickness h carries the load −ms·Vs·ds³·h′/(2h³) per length, where h′ = dh/dxs and xs is the distance from the inlet. Hgood is the thickness at xs, and hi the inlet thickness. The scaled distance is s = xs/x₀, with x₀ = ms·Vs·ds³/(4·qs·hi²). Wrongly using the base liquid's viscosity gives a thickness h_w with (h_w/Hgood)² = (1 + s)/(1 + rr·s).
-/

open Real

namespace SlurryFilmUnderADiamondWire

/-- For positive parameters and any xs > 0, the profile Hgood = 1/√(1/hi² + 4·qs·xs/(ms·Vs·ds³)) satisfies the load equation −ms·Vs·ds³·h′/(2·Hgood³) = qs, where h′ is its derivative with respect to xs. -/
theorem film_profile_carries_uniform_load (xs ds Vs qs ms hi Hgood : ℝ) (hxs : 0 < xs) (hds : 0 < ds) (hVs : 0 < Vs) (hqs : 0 < qs)
    (hms : 0 < ms) (hhi : 0 < hi)
    (eHgood : Hgood = 1 / √(1 / hi ^ 2 + 4 * qs * xs / (ms * Vs * ds ^ 3))) :
    (-ms) * Vs * ds ^ 3 * deriv (fun xs ↦ 1 / √(1 / hi ^ 2 + 4 * qs * xs / (ms * Vs * ds ^ 3))) xs / (2 * Hgood ^ 3) = qs := by
  subst eHgood
  have hder : HasDerivAt (fun xs ↦ 1 / √(1 / hi ^ 2 + 4 * qs * xs / (ms * Vs * ds ^ 3))) _ xs :=
    (hasDerivAt_const _ 1).fun_div (((((hasDerivAt_id' _).const_mul (4 * qs)).div_const (ms * Vs * ds ^ 3)).const_add (1 / hi ^ 2)).sqrt (by positivity)) (by positivity)
  rw [hder.deriv]
  field_simp
  ring

/-- For s > 0 and rr > 0, the squared ratio (1 + s)/(1 + rr·s) of the film thickness computed with the base liquid's viscosity to that computed with the slurry's has the derivative (1 − rr)/(1 + rr·s)² with respect to the scaled distance s. -/
theorem deriv_squared_thickness_ratio (s rr : ℝ) (hs : 0 < s) (hrr : 0 < rr) :
    deriv (fun s ↦ (1 + s) / (1 + rr * s)) s = (1 - rr) / (1 + rr * s) ^ 2 := by
  have hder : HasDerivAt (fun s ↦ (1 + s) / (1 + rr * s)) _ s :=
    ((hasDerivAt_id' _).const_add 1).fun_div (((hasDerivAt_id' _).const_mul rr).const_add 1) (by positivity)
  rw [hder.deriv]
  ring

end SlurryFilmUnderADiamondWire
